import Mathlib

/-!
# Run time of a tiled mask simulation as a function of core side

A square clip of a mask is divided into square cores of side w. Each core is solved together with a guard of width G on every side, so the solved tile has side w + 2G. The guard width does not depend on w. The time per tile is taken as proportional to the cube of the number of lateral harmonics, and this number as proportional to the area of the solved tile. The number of tiles is the clip area divided by w². The total run time is then proportional to the cost (w + 2G)⁶/w². In the dimensionless form, x = w/G is the core side in units of the guard width, and rho is the cost divided by its value at w = G.
-/

open Real

namespace RunTimeOfATiledMask

/-- The derivative of the logarithm of the cost (w + 2G)⁶/w² with respect to the core side w, at fixed guard width G, is 4(w − G)/(w(w + 2G)). -/
theorem deriv_log_cost_wrt_core_side (w G : ℝ) (hw : 0 < w) (hG : 0 < G) :
    deriv (fun w ↦ log ((w + 2 * G) ^ 6 / w ^ 2)) w = 4 * (w - G) / (w * (w + 2 * G)) := by
  have hder : HasDerivAt (fun w ↦ log ((w + 2 * G) ^ 6 / w ^ 2)) _ w :=
    ((((hasDerivAt_id' _).add_const (2 * G)).fun_pow 6).fun_div ((hasDerivAt_id' _).fun_pow 2) (by positivity)).log (by positivity)
  rw [hder.deriv]
  field_simp
  ring

/-- The cube of the solved tile's side equals 27G²w plus the term (w − G)²(w + 8G). -/
theorem solved_side_cubed_decomposition (w G : ℝ) (hw : 0 < w) (hG : 0 < G) :
    (w + 2 * G) ^ 3 = 27 * G ^ 2 * w + (w - G) ^ 2 * (w + 8 * G) := by
  ring

/-- The relative cost (x + 2)⁶/(729x²) equals the square of 1 + (x − 1)²(x + 8)/(27x). -/
theorem relative_cost_eq_square_of_one_add_excess (x rho : ℝ) (hx : 0 < x) (erho : rho = (x + 2) ^ 6 / (729 * x ^ 2)) :
    rho = (1 + (x - 1) ^ 2 * (x + 8) / (27 * x)) ^ 2 := by
  subst erho
  field_simp
  ring

end RunTimeOfATiledMask
